import Mathlib

/-!
# Deep depletion and recovery of a GaN insulated-gate capacitor

An insulated-gate capacitor on n-type GaN is driven into deep depletion. Per unit area, cg is the insulator capacitance and Q the interface hole charge; q is the elementary charge, n the donor density, ep the semiconductor permittivity, w the depletion width, and l = ep/cg a length. In the depletion approximation, with unchanged interface-state charge, the drive (flat-band minus gate voltage) is v = q·n·w²/(2·ep) + (q·n·w + Q)/cg. A fast probe measures the capacitance C with cg/C = 1 + cg·w/ep.

At fixed v, holes come only from bulk generation within the excess width y = w − wf, where wf is the equilibrium width at strong inversion; d is the initial excess width. The model gives dw/dt = −(w − wf)/(tau·(1 + w/l)), where tau is n times the generation lifetime divided by the intrinsic carrier density.
-/

open Real

namespace DeepDepletionAndRecoveryOfA

/-- With no hole charge, the squared ratio (cg/C)² = (1 + cg·w/ep)² equals 1 + 2·cg²·v/(q·n·ep), where the drive is v = q·n·w²/(2·ep) + q·n·w/cg. -/
theorem inverse_capacitance_squared_linear_in_drive_without_holes (q n ep cg w : ℝ) (hq : 0 < q) (hn : 0 < n) (hep : 0 < ep) (hcg : 0 < cg) (hw : 0 < w) :
    (1 + cg * w / ep) ^ 2 = 1 + 2 * cg ^ 2 * (q * n * w ^ 2 / (2 * ep) + q * n * w / cg) / (q * n * ep) := by
  field_simp
  ring

/-- At fixed drive v, the hole charge given by the charge balance, Q = cg·(v − q·n·w²/(2·ep)) − q·n·w, has derivative −q·n·(1 + cg·w/ep) with respect to the depletion width w. -/
theorem hole_charge_deriv_wrt_width_at_fixed_drive (q n ep cg v w : ℝ) (hq : 0 < q) (hn : 0 < n) (hep : 0 < ep) (hcg : 0 < cg) (hv : 0 < v)
    (hw : 0 < w) :
    deriv (fun w ↦ cg * (v - q * n * w ^ 2 / (2 * ep)) - q * n * w) w = (-q) * n * (1 + cg * w / ep) := by
  have hder : HasDerivAt (fun w ↦ cg * (v - q * n * w ^ 2 / (2 * ep)) - q * n * w) _ w :=
    ((((((hasDerivAt_id' _).fun_pow 2).const_mul (q * n)).div_const (2 * ep)).const_sub v).const_mul cg).fun_sub ((hasDerivAt_id' _).const_mul (q * n))
  rw [hder.deriv]
  ring

/-- At w = wf, the derivative with respect to w of the rate of change of the width, −(w − wf)/(tau·(1 + w/l)), is −1/(tau·(1 + wf/l)). -/
theorem recovery_rate_deriv_at_inversion_width (wf l tau : ℝ) (hwf : 0 < wf) (hl : 0 < l) (htau : 0 < tau) :
    deriv (fun w ↦ (-(w - wf)) / (tau * (1 + w / l))) wf = (-1) / (tau * (1 + wf / l)) := by
  have hder : HasDerivAt (fun w ↦ (-(w - wf)) / (tau * (1 + w / l))) _ wf :=
    ((hasDerivAt_id' _).sub_const wf).fun_neg.fun_div ((((hasDerivAt_id' _).div_const l).const_add 1).const_mul tau) (by positivity)
  rw [hder.deriv]
  field_simp
  ring

/-- The expression (1 + wf/l)·ln(d/y) + (d − y)/l for the time, in units of tau, in which the excess width goes from d to y has derivative −(1 + (wf + y)/l)/y with respect to y. -/
theorem recovery_time_deriv_wrt_excess_width (wf d l y : ℝ) (hwf : 0 < wf) (hd : 0 < d) (hl : 0 < l) (hy : 0 < y) :
    deriv (fun y ↦ (1 + wf / l) * log (d / y) + (d - y) / l) y = (-(1 + (wf + y) / l)) / y := by
  have hder : HasDerivAt (fun y ↦ (1 + wf / l) * log (d / y) + (d - y) / l) _ y :=
    ((((hasDerivAt_const _ d).fun_div (hasDerivAt_id' _) (by positivity)).log (by positivity)).const_mul (1 + wf / l)).fun_add (((hasDerivAt_id' _).const_sub d).div_const l)
  rw [hder.deriv]
  field_simp
  ring

end DeepDepletionAndRecoveryOfA
